import Mathlib

/-!
# Gate efficiency, neutrality voltage and width of a graphene strip from three Fabry-Perot maxima

A ballistic graphene strip of length ls has electron density k_F²/π = al·(V − vs), where k_F is the Fermi wavenumber, V the gate voltage, al the gate efficiency and vs the neutrality voltage. Three Fabry-Perot conductance maxima lie at the gate voltages ma, mb, mc, also written A, B, C, in rising order. Neighbouring ones are js periods apart, and each period is taken to advance k_F·ls by π, its leading-order value. xs is k_F·ls at the middle maximum.

rs is the voltage difference C − A divided by the second difference A − 2B + C, and q is the inverse ratio. At given smooth conductance, ls and js, the inferred strip width is proportional to q. For independent reading errors of equal size σ, the first-order variance of an inferred quantity is σ² times the sum of its squared derivatives with respect to A, B and C.
-/

open Real

namespace GateEfficiencyNeutralityVoltageAndWidth

/-- The second difference of the gate voltages of the three maxima is 2π·js²/(al·ls²). -/
theorem second_difference_of_maxima_voltages (al ls xs vs js ma mb mc : ℝ) (hal : 0 < al) (hls : 0 < ls) (hxs : 0 < xs) (hvs : 0 < vs)
    (hjs : 0 < js) (ema : ma = vs + (xs - js * π) ^ 2 / (π * al * ls ^ 2))
    (emb : mb = vs + xs ^ 2 / (π * al * ls ^ 2))
    (emc : mc = vs + (xs + js * π) ^ 2 / (π * al * ls ^ 2)) :
    ma - 2 * mb + mc = 2 * π * js ^ 2 / (al * ls ^ 2) := by
  subst emc emb ema
  field_simp
  ring

/-- The gate voltages of the two outer maxima differ by 4·js·xs/(al·ls²). -/
theorem voltage_difference_of_outer_maxima (al ls xs vs js ma mc : ℝ) (hal : 0 < al) (hls : 0 < ls) (hxs : 0 < xs) (hvs : 0 < vs)
    (hjs : 0 < js) (ema : ma = vs + (xs - js * π) ^ 2 / (π * al * ls ^ 2))
    (emc : mc = vs + (xs + js * π) ^ 2 / (π * al * ls ^ 2)) :
    mc - ma = 4 * js * xs / (al * ls ^ 2) := by
  subst emc ema
  field_simp
  ring

/-- The neutrality voltage equals the gate voltage of the middle maximum minus the squared voltage difference of the outer maxima divided by eight times the second difference. -/
theorem neutrality_voltage_from_three_maxima (al ls xs vs js ma mb mc : ℝ) (hal : 0 < al) (hls : 0 < ls) (hxs : 0 < xs) (hvs : 0 < vs)
    (hjs : 0 < js) (hne : 8 * (ma - 2 * mb + mc) ≠ 0)
    (ema : ma = vs + (xs - js * π) ^ 2 / (π * al * ls ^ 2))
    (emb : mb = vs + xs ^ 2 / (π * al * ls ^ 2))
    (emc : mc = vs + (xs + js * π) ^ 2 / (π * al * ls ^ 2)) :
    mb - (mc - ma) ^ 2 / (8 * (ma - 2 * mb + mc)) = vs := by
  subst emc emb ema
  grind

/-- The squared derivatives of the inferred neutrality voltage with respect to the three maxima voltages add up to 1 − 3rs²/8 + 3rs⁴/32. -/
theorem sum_sq_derivs_neutrality_voltage (A B C rs : ℝ) (hA : 0 < A) (hB : 0 < B) (hC : 0 < C) (hne : A - 2 * B + C ≠ 0)
    (hne1 : 8 * (A - 2 * B + C) ≠ 0) (ers : rs = (C - A) / (A - 2 * B + C)) :
    (deriv (fun A ↦ B - (C - A) ^ 2 / (8 * (A - 2 * B + C))) A) ^ 2 + (deriv (fun B ↦ B - (C - A) ^ 2 / (8 * (A - 2 * B + C))) B) ^ 2 + (deriv (fun C ↦ B - (C - A) ^ 2 / (8 * (A - 2 * B + C))) C) ^ 2 = 1 - 3 * rs ^ 2 / 8 + 3 * rs ^ 4 / 32 := by
  subst ers
  have hder1 : HasDerivAt (fun A ↦ B - (C - A) ^ 2 / (8 * (A - 2 * B + C))) _ A :=
    ((((hasDerivAt_id' _).const_sub C).fun_pow 2).fun_div ((((hasDerivAt_id' _).sub_const (2 * B)).add_const C).const_mul 8) hne1).const_sub B
  have hder2 : HasDerivAt (fun B ↦ B - (C - A) ^ 2 / (8 * (A - 2 * B + C))) _ B :=
    (hasDerivAt_id' _).fun_sub ((hasDerivAt_const _ ((C - A) ^ 2)).fun_div (((((hasDerivAt_id' _).const_mul 2).const_sub A).add_const C).const_mul 8) hne1)
  have hder3 : HasDerivAt (fun C ↦ B - (C - A) ^ 2 / (8 * (A - 2 * B + C))) _ C :=
    ((((hasDerivAt_id' _).sub_const A).fun_pow 2).fun_div (((hasDerivAt_id' _).const_add (A - 2 * B)).const_mul 8) hne1).const_sub B
  rw [hder1.deriv, hder2.deriv, hder3.deriv]
  field_simp
  ring

/-- The squared derivatives of the ratio q with respect to the three maxima voltages, added up and divided by q², give 6 over the square of the second difference plus 2 over the square of the outer voltage difference. -/
theorem relative_sum_sq_derivs_width_ratio (A B C q : ℝ) (hA : 0 < A) (hB : 0 < B) (hC : 0 < C) (hne : C - A ≠ 0) (hne1 : q ^ 2 ≠ 0)
    (hne2 : (A - 2 * B + C) ^ 2 ≠ 0) (hne3 : (C - A) ^ 2 ≠ 0)
    (eq : q = (A - 2 * B + C) / (C - A)) :
    ((deriv (fun A ↦ (A - 2 * B + C) / (C - A)) A) ^ 2 + (deriv (fun B ↦ (A - 2 * B + C) / (C - A)) B) ^ 2 + (deriv (fun C ↦ (A - 2 * B + C) / (C - A)) C) ^ 2) / q ^ 2 = 6 / (A - 2 * B + C) ^ 2 + 2 / (C - A) ^ 2 := by
  subst eq
  have hder1 : HasDerivAt (fun A ↦ (A - 2 * B + C) / (C - A)) _ A :=
    (((hasDerivAt_id' _).sub_const (2 * B)).add_const C).fun_div ((hasDerivAt_id' _).const_sub C) hne
  have hder2 : HasDerivAt (fun B ↦ (A - 2 * B + C) / (C - A)) _ B :=
    ((((hasDerivAt_id' _).const_mul 2).const_sub A).add_const C).div_const (C - A)
  have hder3 : HasDerivAt (fun C ↦ (A - 2 * B + C) / (C - A)) _ C :=
    ((hasDerivAt_id' _).const_add (A - 2 * B)).fun_div ((hasDerivAt_id' _).sub_const A) hne
  rw [hder1.deriv, hder2.deriv, hder3.deriv]
  grind

end GateEfficiencyNeutralityVoltageAndWidth
